import Mathlib

/-!
# Emission angles in three-phonon decays with linear dispersion

An isotropic solid has a longitudinal phonon branch ω = c_L q and transverse branches ω = c_T q, with c_L > c_T. A longitudinal parent phonon with wave vector of length q₃ decays into two phonons, conserving energy and wave vector without a reciprocal lattice vector. The symbol r is the ratio c_L/c_T. In the comments, ξ = q₁/q₃ is the wave vector length of daughter 1 divided by that of the parent, and θ is the angle between these two wave vectors.

For L → L + T, where daughter 1 is the longitudinal one, the conservation laws give cos θ = [1 + ξ² − r²(1 − ξ)²]/(2ξ). For L → T + T, where daughter 1 is either transverse phonon, they give cos θ = (1 + 2rξ − r²)/(2ξ).
-/

open Real

namespace EmissionAnglesInThreePhononDecays

/-- For L → L + T, the expression for cos θ equals −1 at ξ = (r − 1)/(r + 1), if this ξ is not zero. -/
theorem cos_theta_l_to_l_t_eq_neg_one (r : ℝ) (hr : 0 < r) (hne : 2 * ((r - 1) / (r + 1)) ≠ 0) :
    (1 + ((r - 1) / (r + 1)) ^ 2 - r ^ 2 * (1 - (r - 1) / (r + 1)) ^ 2) / (2 * ((r - 1) / (r + 1))) = -1 := by
  grind

/-- For L → T + T, the expression for cos θ equals −1 at ξ = (r − 1)/2, if this ξ is not zero. -/
theorem cos_theta_l_to_t_t_eq_neg_one (r : ℝ) (hr : 0 < r) (hne : 2 * ((r - 1) / 2) ≠ 0) :
    (1 + 2 * r * ((r - 1) / 2) - r ^ 2) / (2 * ((r - 1) / 2)) = -1 := by
  grind

/-- For L → T + T, the expression for cos θ equals 1 at ξ = (r + 1)/2. -/
theorem cos_theta_l_to_t_t_eq_one (r : ℝ) (hr : 0 < r) :
    (1 + 2 * r * ((r + 1) / 2) - r ^ 2) / (2 * ((r + 1) / 2)) = 1 := by
  field_simp
  ring

end EmissionAnglesInThreePhononDecays
